import Mathlib

/-!
# Splitting and mass trimming of the flexural modes of a ring

A thin, free, inextensional elastic ring vibrates in its plane with small amplitude. Inextensionality means w = −∂v/∂θ for the outward displacement w and the tangential displacement v. In the theorems, th is the angle θ and w3 = cos 3θ is the radial shape of wave number 3.

Small point masses split the two equal angular frequencies of wave number n ≥ 2 (real in the theorems) by Δω. A point mass m contributes a splitting term proportional to gn·m, where gn = (n² − 1)/(n² + 1). To first order, the least mass removal cancelling the splitting raises the mean frequency by Δω/(2·gn); both modes, starting Δω/2 below and above the old mean, end at the new one. A short, shallow, centred groove also removes stiffness, replacing gn by gn − η, where η is the squared ratio of groove width to ring width.
-/

open Real

namespace SplittingAndMassTrimmingOfThe

/-- For wave number 3, the tangential shape −sin(3θ)/3 has the θ-derivative −w3, where w3 = cos 3θ is the radial shape. This is the condition of inextensionality for that shape. -/
theorem third_harmonic_shape_is_inextensional (th w3 : ℝ) (ew3 : w3 = cos (3 * th)) :
    deriv (fun th ↦ (-sin (3 * th)) / 3) th = -w3 := by
  subst ew3
  have hder : HasDerivAt (fun th ↦ (-sin (3 * th)) / 3) _ th :=
    ((hasDerivAt_id' _).const_mul 3).sin.fun_neg.div_const 3
  rw [hder.deriv]
  ring

/-- The coefficient (1/gn + 1)/2, which gives the rise of the lower frequency in units of Δω under the least mass removal, equals n²/(n² − 1). -/
theorem lower_mode_rise_coefficient (n gn : ℝ) (hn : 0 < n) (hne : gn ≠ 0) (hne1 : n ^ 2 - 1 ≠ 0)
    (egn : gn = (n ^ 2 - 1) / (n ^ 2 + 1)) :
    (1 / gn + 1) / 2 = n ^ 2 / (n ^ 2 - 1) := by
  subst egn
  field_simp
  ring

/-- The coefficient (1/gn − 1)/2, which gives the rise of the upper frequency in units of Δω under the least mass removal, equals 1/(n² − 1). -/
theorem upper_mode_rise_coefficient (n gn : ℝ) (hn : 0 < n) (hne : gn ≠ 0) (hne1 : n ^ 2 - 1 ≠ 0)
    (egn : gn = (n ^ 2 - 1) / (n ^ 2 + 1)) :
    (1 / gn - 1) / 2 = 1 / (n ^ 2 - 1) := by
  subst egn
  field_simp
  ring

/-- The coefficient gn − 1 in the splitting term of a groove across the full width of the ring (η = 1) equals −2/(n² + 1). -/
theorem full_width_groove_splitting_coefficient (n gn : ℝ) (hn : 0 < n) (egn : gn = (n ^ 2 - 1) / (n ^ 2 + 1)) :
    gn - 1 = (-2) / (n ^ 2 + 1) := by
  subst egn
  field_simp
  ring

end SplittingAndMassTrimmingOfThe
